import Mathlib

/-!
# Transit times and pulse variance in a p-i-n photodiode

A short light pulse generates electron-hole pairs uniformly in the fully depleted intrinsic layer of a p-i-n photodiode. The layer lies between plane contacts at constant voltage. Electrons and holes drift to opposite contacts at constant saturated speeds; diffusion, recombination, trapping and the field of the photogenerated charge are neglected.

ta and tb are the times an electron and a hole need to cross the whole layer. Weighted with the current after the pulse, the time since the pulse has the mean (ta + tb)/6 and the mean square (ta² + tb²)/12. Both expressions are taken from the model. d is the relative deviation of the two transit times from their mean, d = (tb − ta)/(tb + ta), taken positive, so that the holes take longer. In units of that mean, the transit times are 1 − d for electrons and 1 + d for holes.
-/

open Real

namespace TransitTimesAndPulseVarianceIn

/-- The variance of the current pulse in time, written as the mean square (ta² + tb²)/12 minus the square of the mean (ta + tb)/6, equals (ta² + tb² − ta·tb)/18. -/
theorem current_pulse_variance_from_transit_times (ta tb : ℝ) (hta : 0 < ta) (htb : 0 < tb) :
    (ta ^ 2 + tb ^ 2) / 12 - ((ta + tb) / 6) ^ 2 = (ta ^ 2 + tb ^ 2 - ta * tb) / 18 := by
  ring

/-- For transit times 1 − d and 1 + d, in units of their mean, the sum of the squares minus the product equals 1 + 3d². -/
theorem transit_time_combination_in_relative_deviation (d : ℝ) (hd : 0 < d) :
    (1 - d) ^ 2 + (1 + d) ^ 2 - (1 - d) * (1 + d) = 1 + 3 * d ^ 2 := by
  ring

end TransitTimesAndPulseVarianceIn
